import Mathlib

/-!
# Equivalent d electrons with a contact repulsion: Racah parameters and seniority levels

Equivalent d electrons, n in number, share one radial function and interact pairwise, without spin–orbit coupling, external fields or configuration mixing. The following formulas are premises. G0, G2, G4 are the Slater integrals F⁰, F², F⁴. Racah's parameters are A = F⁰−49F⁴/441, rB = B = F²/49−5F⁴/441 and rC = C = 35F⁴/441. A contact repulsion gδ³(r₁−r₂) has Fᵏ = (2k+1)F⁰. Its levels have the energy ELP = n(n+2)/4−sp(sp+1)+Qnv in units of C. Here sp is the total spin, v the seniority, and Qnv = (n−v)(12−n−v)/4 the eigenvalue of five times the ¹S projector summed over electron pairs. For d³ with general B and C, x = B/C, and the two ²D terms lie C(5+20x±rho) above ⁴F, where rho = √(4+8x+193x²) is half their splitting in units of C.
-/

open Real

namespace EquivalentDElectronsWithAContact

/-- For positive n and v, the coefficient p(6−v−p), taken at p = (n−v)/2 added ¹S pairs, equals Qnv = (n−v)(12−n−v)/4. -/
theorem ladder_coefficient_eq_pairing_eigenvalue (n v Qnv : ℝ) (hn : 0 < n) (hv : 0 < v) (eQnv : Qnv = (n - v) * (12 - n - v) / 4) :
    (n - v) / 2 * (6 - v - (n - v) / 2) = Qnv := by
  subst eQnv
  ring

/-- For positive n, v and sp, the contact energy n(n+2)/4 − sp(sp+1) + Qnv, in units of C, equals 7n/2 − v(12−v)/4 − sp(sp+1). -/
theorem contact_energy_in_terms_of_seniority_and_spin (n v sp Qnv ELP : ℝ) (hn : 0 < n) (hv : 0 < v) (hsp : 0 < sp)
    (eQnv : Qnv = (n - v) * (12 - n - v) / 4)
    (eELP : ELP = n * (n + 2) / 4 - sp * (sp + 1) + Qnv) :
    ELP = 7 * n / 2 - v * (12 - v) / 4 - sp * (sp + 1) := by
  subst eELP eQnv
  ring

/-- For n = v > 0 electrons with the maximal spin v/2, the expression for the contact energy in units of C vanishes. The identity is stated with 1 added to both sides. -/
theorem contact_energy_vanishes_at_maximal_spin_and_seniority (v : ℝ) (hv : 0 < v) :
    v * (v + 2) / 4 - v / 2 * (v / 2 + 1) + (v - v) * (12 - v - v) / 4 + 1 = 1 := by
  ring

/-- For positive Slater integrals F² and F⁴, the ratio B/C equals 9F²/(35F⁴) − 1/7. -/
theorem racah_ratio_in_terms_of_slater_integrals (G2 G4 rB rC : ℝ) (hG2 : 0 < G2) (hG4 : 0 < G4) (erB : rB = G2 / 49 - 5 * G4 / 441)
    (erC : rC = 35 * G4 / 441) :
    rB / rC = 9 * G2 / (35 * G4) - 1 / 7 := by
  subst erC erB
  field_simp
  ring

/-- When the Slater integrals F² and F⁴ are equal and positive, the ratio B/C is 4/35. -/
theorem racah_ratio_at_equal_slater_integrals (G4 : ℝ) (hG4 : 0 < G4) :
    (G4 / 49 - 5 * G4 / 441) / (35 * G4 / 441) = 4 / 35 := by
  field_simp
  ring

end EquivalentDElectronsWithAContact
